import Mathlib

/-!
# Shear stress in the Jaumann–Maxwell model: steady state, start-up, stability and time stepping

An incompressible film of density ρ is sheared at rate g (flow along axis 1, gradient along axis 2, coordinate y). Its extra stress s obeys the Jaumann–Maxwell equation ṡ−Ws+sW+s/T = 2GD, with shear modulus G, relaxation time T, strain-rate tensor D and spin tensor W.

The Weissenberg number gT is written w or u. In steady shear, fs = s₁₂/G and ns = s₁₁/G = −s₂₂/G. In start-up from zero stress, x = gt is the shear strain. Adding −a(Ds+sD) to the equation's left side gives models from Jaumann (a=0) to upper-convected (a=1).

With inertia, stress disturbances of steady shear proportional to exp(Lam·t/T)cos(ky) require the dispersion polynomial Pd to vanish; ep = ρ/(GT²k²) and Cc = ep(1+w²).

For a time step Δt, d = Δt/T. Forward Euler updates Z = (s₁₁+is₁₂)/G to (1−d−iwd)Z+iwd.
-/

open Real

namespace ShearStressInTheJaumannMaxwell

/-- The steady shear stress in units of G, fs = w/(1+w²), lies below 1/2 by exactly (w−1)²/(2(1+w²)). -/
theorem steady_shear_stress_gap_to_half_modulus (w fs : ℝ) (hw : 0 < w) (efs : fs = w / (1 + w ^ 2)) :
    1 / 2 - fs = (w - 1) ^ 2 / (2 * (1 + w ^ 2)) := by
  subst efs
  field_simp
  ring

/-- The derivative of the reduced steady shear stress w/(1+w²) with respect to the Weissenberg number w is (1−w²)/(1+w²)². -/
theorem steady_shear_stress_slope (w : ℝ) (hw : 0 < w) :
    deriv (fun w ↦ w / (1 + w ^ 2)) w = (1 - w ^ 2) / (1 + w ^ 2) ^ 2 := by
  have hder : HasDerivAt (fun w ↦ w / (1 + w ^ 2)) _ w :=
    (hasDerivAt_id' _).fun_div (((hasDerivAt_id' _).fun_pow 2).const_add 1) (by positivity)
  rw [hder.deriv]
  ring

/-- The steady shear stress is the same at the Weissenberg numbers u and 1/u, for u > 0. -/
theorem steady_shear_stress_equal_at_reciprocal_weissenberg_numbers (u : ℝ) (hu : 0 < u) :
    1 / u / (1 + (1 / u) ^ 2) = u / (1 + u ^ 2) := by
  field_simp
  ring

/-- The squares of the steady normal stress and the steady shear stress, both in units of G, add up to w²/(1+w²). -/
theorem steady_stress_squared_magnitude (w fs ns : ℝ) (hw : 0 < w) (efs : fs = w / (1 + w ^ 2)) (ens : ns = w ^ 2 / (1 + w ^ 2)) :
    ns ^ 2 + fs ^ 2 = w ^ 2 / (1 + w ^ 2) := by
  subst ens efs
  field_simp
  ring

/-- The reduced start-up shear stress w/(1+w²)·[1 − exp(−x/w)(cos x − w sin x)] has the derivative exp(−x/w) cos x with respect to the strain x. -/
theorem startup_shear_stress_slope (w x : ℝ) (hw : 0 < w) (hx : 0 < x) :
    deriv (fun x ↦ w / (1 + w ^ 2) * (1 - exp ((-x) / w) * (cos x - w * sin x))) x = exp ((-x) / w) * cos x := by
  have hder : HasDerivAt (fun x ↦ w / (1 + w ^ 2) * (1 - exp ((-x) / w) * (cos x - w * sin x))) _ x :=
    ((((hasDerivAt_id' _).fun_neg.div_const w).exp.fun_mul ((hasDerivAt_id' _).cos.fun_sub ((hasDerivAt_id' _).sin.const_mul w))).const_sub 1).const_mul (w / (1 + w ^ 2))
  rw [hder.deriv]
  field_simp
  ring

/-- For 0 < a < 1, the reduced steady shear stress w/(1+(1−a²)w²) of the model with parameter a takes the value 1/(2√(1−a²)) at w = 1/√(1−a²). -/
theorem generalized_steady_shear_stress_value (a : ℝ) (ha : 0 < a) (hne : 1 + (1 - a ^ 2) * (1 / √(1 - a ^ 2)) ^ 2 ≠ 0)
    (hne1 : √(1 - a ^ 2) ≠ 0) (hne2 : 2 * √(1 - a ^ 2) ≠ 0) :
    1 / √(1 - a ^ 2) / (1 + (1 - a ^ 2) * (1 / √(1 - a ^ 2)) ^ 2) = 1 / (2 * √(1 - a ^ 2)) := by
  grind

/-- The dispersion polynomial ep(1+w²)·Lam·[(1+Lam)²+w²] + Lam + 1 − w², expanded in the reduced growth rate Lam > 0, is a cubic with the coefficients Cc, 2Cc, Cc(1+w²)+1 and 1−w², in descending order. -/
theorem dispersion_polynomial_cubic_coefficients (w ep Lam Cc Pd : ℝ) (hw : 0 < w) (hep : 0 < ep) (hLam : 0 < Lam)
    (eCc : Cc = ep * (1 + w ^ 2))
    (ePd : Pd = ep * (1 + w ^ 2) * Lam * ((1 + Lam) ^ 2 + w ^ 2) + Lam + 1 - w ^ 2) :
    Pd = Cc * Lam ^ 3 + 2 * Cc * Lam ^ 2 + (Cc * (1 + w ^ 2) + 1) * Lam + 1 - w ^ 2 := by
  subst ePd eCc
  ring

/-- The squared modulus (1−d)² + (wd)² of the forward Euler multiplier equals 1 − d(1+w²)(2/(1+w²) − d). -/
theorem forward_euler_multiplier_squared_modulus (w d : ℝ) (hw : 0 < w) (hd : 0 < d) :
    (1 - d) ^ 2 + (w * d) ^ 2 = 1 - d * (1 + w ^ 2) * (2 / (1 + w ^ 2) - d) := by
  field_simp
  ring

end ShearStressInTheJaumannMaxwell
